import Mathlib

/-!
# Van der Waals reference plane of a metal surface: response and expansion steps

A molecule at height z above a metal filling z < 0 is attracted with energy −C₃/(z − z_vdW)³ through order z⁻⁴, where z_vdW is the position of the reference plane. An external potential exp(iq·x + qz) of in-plane wave number q induces −g exp(iq·x − qz) outside the metal. To first order in q, g follows from the bulk dielectric function at imaginary frequency iu (ep, or em in the free-electron model) and two lengths, taken positive: dp, the centroid of the induced charge, and dl, the centroid of the normal derivative of the tangential displacement field, both at q → 0. In the slope of g, x is ep − 1; in the expansion of the energy, x is z_vdW, taken positive, and y is 1/z. In the free-electron model, ws is the bulk plasma frequency divided by √2.
-/

open Real

namespace VanDerWaalsReferencePlaneOf

/-- The derivative of the surface response g with respect to q at q = 0 is 2(ep − 1)/(ep + 1) times the average of dp and dl with weights ep/(ep + 1) and 1/(ep + 1). -/
theorem surface_response_slope_at_zero_wave_number (x dp dl ep : ℝ) (hx : 0 < x) (hdp : 0 < dp) (hdl : 0 < dl)
    (hne : 1 + x + 1 - (1 + x - 1) * 0 * (dp - dl) ≠ 0) (eep : ep = 1 + x) :
    deriv (fun q ↦ (1 + x - 1) * (1 + q * (dp + dl)) / (1 + x + 1 - (1 + x - 1) * q * (dp - dl))) 0 = 2 * (ep - 1) / (ep + 1) * (ep * dp + dl) / (ep + 1) := by
  subst eep
  have hder : HasDerivAt (fun q ↦ (1 + x - 1) * (1 + q * (dp + dl)) / (1 + x + 1 - (1 + x - 1) * q * (dp - dl))) _ 0 :=
    ((((hasDerivAt_id' _).mul_const (dp + dl)).const_add 1).const_mul (1 + x - 1)).fun_div ((((hasDerivAt_id' _).const_mul (1 + x - 1)).mul_const (dp - dl)).const_sub (1 + x + 1)) (by positivity)
  rw [hder.deriv]
  field_simp
  ring

/-- The factor 1/(1 − xy)³, by which the shift of the reference plane multiplies −C₃/z³, has the derivative 3x with respect to the inverse height y at y = 0. -/
theorem shifted_inverse_cube_slope_in_inverse_height (x : ℝ) (hx : 0 < x) (hne : (1 - x * 0) ^ 3 ≠ 0) :
    deriv (fun y ↦ 1 / (1 - x * y) ^ 3) 0 = 3 * x := by
  have hder : HasDerivAt (fun y ↦ 1 / (1 - x * y) ^ 3) _ 0 :=
    (hasDerivAt_const _ 1).fun_div ((((hasDerivAt_id' _).const_mul x).const_sub 1).fun_pow 3) (by positivity)
  rw [hder.deriv]
  ring

/-- For the free-electron dielectric function, the surface response at q = 0, (em − 1)/(em + 1), equals ws²/(ws² + u²). -/
theorem free_electron_long_wavelength_surface_response (u ws em : ℝ) (hu : 0 < u) (hws : 0 < ws) (eem : em = 1 + 2 * ws ^ 2 / u ^ 2) :
    (em - 1) / (em + 1) = ws ^ 2 / (ws ^ 2 + u ^ 2) := by
  subst eem
  field_simp
  ring

/-- For the free-electron dielectric function, the weight em/(em + 1) of the induced-charge centroid equals half of 1 + ws²/(ws² + u²). -/
theorem free_electron_weight_of_charge_centroid (u ws em : ℝ) (hu : 0 < u) (hws : 0 < ws) (eem : em = 1 + 2 * ws ^ 2 / u ^ 2) :
    em / (em + 1) = (1 + ws ^ 2 / (ws ^ 2 + u ^ 2)) / 2 := by
  subst eem
  field_simp
  ring

end VanDerWaalsReferencePlaneOf
